import Mathlib

/-!
# Two-level mixing angle and the CIS crossing seam in a model of ethylene

Two electronic levels are eigenvalues of a real symmetric 2×2 matrix W, with dd = W₂₂−W₁₁ and ww = W₁₂. For dd > 0 the eigenvectors' mixing angle is ϑ = arctan(2·ww/dd)/2.

Twisted, pyramidalised ethylene is modelled by two electrons in real orthonormal orbitals χ₁, χ₂. The one-electron integrals define es = h₂₂−h₁₁ and ts = −h₁₂. The repulsion integrals are constant: U = (11|11) = (22|22), J = (11|22), Ks = (12|12), and (11|12) = (22|12) = 0. Also Ds = (U−J)/2−Ks. The Hartree–Fock reference doubly occupies χ₁·cos(x/2)+χ₂·sin(x/2), which defines the angle x.

In configuration interaction with single excitations (CIS), the singlet excitation energy is ω = es·cos(x)+2·ts·sin(x)−(2·Ds+Ks)+3·Ds·sin²(x). On the crossing seam, the reference energy is stationary in x and ω = 0. There es and ts take the values ecur = cos(x)·(2·Ds+Ks−Ds·sin²(x)) and tcur = sin(x)·(Ks−Ds·sin²(x))/2.
-/

open Real

namespace TwoLevelMixingAngleAndThe

/-- For positive dd and ww, the derivative of the mixing angle ϑ with respect to the coupling ww is dd/(dd² + 4·ww²). -/
theorem mixing_angle_deriv_wrt_coupling (dd ww : ℝ) (hdd : 0 < dd) (hww : 0 < ww) :
    deriv (fun ww ↦ arctan (2 * ww / dd) / 2) ww = dd / (dd ^ 2 + 4 * ww ^ 2) := by
  have hder : HasDerivAt (fun ww ↦ arctan (2 * ww / dd) / 2) _ ww :=
    (((hasDerivAt_id' _).const_mul 2).div_const dd).arctan.div_const 2
  rw [hder.deriv]
  field_simp
  ring

/-- For positive dd and ww, the derivative of the mixing angle ϑ with respect to the diagonal difference dd is −ww/(dd² + 4·ww²). -/
theorem mixing_angle_deriv_wrt_diagonal_difference (dd ww : ℝ) (hdd : 0 < dd) (hww : 0 < ww) :
    deriv (fun dd ↦ arctan (2 * ww / dd) / 2) dd = (-ww) / (dd ^ 2 + 4 * ww ^ 2) := by
  have hder : HasDerivAt (fun dd ↦ arctan (2 * ww / dd) / 2) _ dd :=
    ((hasDerivAt_const _ (2 * ww)).fun_div (hasDerivAt_id' _) (by positivity)).arctan.div_const 2
  rw [hder.deriv]
  field_simp
  ring

/-- For positive Ks and Ds and every angle x, the point (ecur, tcur) satisfies the Hartree–Fock stationarity condition ecur·sin(x) − 2·tcur·cos(x) = 2·Ds·sin(x)·cos(x). -/
theorem cis_seam_satisfies_stationarity_condition (x Ks Ds ecur tcur : ℝ) (hKs : 0 < Ks) (hDs : 0 < Ds)
    (eecur : ecur = cos x * (2 * Ds + Ks - Ds * (sin x) ^ 2))
    (etcur : tcur = sin x * (Ks - Ds * (sin x) ^ 2) / 2) :
    ecur * sin x - 2 * tcur * cos x = 2 * Ds * sin x * cos x := by
  subst etcur eecur
  ring

/-- For positive es, ts, Ks and Ds, the expression for the CIS excitation energy ω, evaluated at x = 0, equals es − (2·Ds + Ks). -/
theorem cis_excitation_expression_at_zero_angle (es ts Ks Ds : ℝ) (hes : 0 < es) (hts : 0 < ts) (hKs : 0 < Ks) (hDs : 0 < Ds) :
    es * cos 0 + 2 * ts * sin 0 - (2 * Ds + Ks) + 3 * Ds * (sin 0) ^ 2 = es - (2 * Ds + Ks) := by
  norm_num

/-- For positive Ks and Ds, the derivative of 2·tcur, twice the hopping parameter along the CIS seam, with respect to the angle x is cos(x)·(Ks − 3·Ds·sin²(x)). -/
theorem twice_hopping_deriv_along_cis_seam (x Ks Ds : ℝ) (hKs : 0 < Ks) (hDs : 0 < Ds) :
    deriv (fun x ↦ 2 * (sin x * (Ks - Ds * (sin x) ^ 2) / 2)) x = cos x * (Ks - 3 * Ds * (sin x) ^ 2) := by
  have hder : HasDerivAt (fun x ↦ 2 * (sin x * (Ks - Ds * (sin x) ^ 2) / 2)) _ x :=
    (((hasDerivAt_id' _).sin.fun_mul ((((hasDerivAt_id' _).sin.fun_pow 2).const_mul Ds).const_sub Ks)).div_const 2).const_mul 2
  rw [hder.deriv]
  ring

end TwoLevelMixingAngleAndThe
